import Mathlib

/-!
# Recursion coefficients of a band with power-law edges

The recursion method maps a tight-binding Hamiltonian onto a chain with site energies aₙ = E_c + (W/2)Aₙ and hoppings bₙ = (W/2)Bₙ, where E_c is the band midpoint and W the full bandwidth. The starting orbital's local density of states is proportional to (1−x)^α (1+x)^β, with x = 2(E−E_c)/W between −1 and 1. The Jacobi recurrence coefficients are taken as given: Aₙ = D/(4m(m+1)) and Bₙ² = n(n+α)(n+β)(n+s)/(m²(4m²−1)).

In the theorems, al is the upper-edge exponent α, be is the lower-edge exponent β, n is the chain level (treated as a real number), s = α+β, m = n+s/2, Cc is C = 1−2α²−2β², and Dd is D = β²−α². Bsq is Bₙ² = (2bₙ/W)², and Bs is Bₙ² for a symmetric band, β = α. Denominators are assumed nonzero.
-/

open Real

namespace RecursionCoefficientsOfABandWith

/-- For positive α and β, the Jacobi formula for the reduced site energy at n = 0 simplifies to A₀ = (β−α)/(s+2). -/
theorem first_site_energy (al be s : ℝ) (hal : 0 < al) (hbe : 0 < be)
    (hne : 4 * (0 + (al + be) / 2) * (0 + (al + be) / 2 + 1) ≠ 0) (es : s = al + be) :
    (be ^ 2 - al ^ 2) / (4 * (0 + (al + be) / 2) * (0 + (al + be) / 2 + 1)) = (be - al) / (s + 2) := by
  subst es
  field_simp
  ring

/-- For positive α, β and n, the squared reduced hopping splits into a constant and a remainder: 4Bₙ² = 1 + (4Cm²+D²)/(4m²(4m²−1)). -/
theorem hopping_squared_constant_plus_remainder (al be n s m Bsq Cc Dd : ℝ) (hal : 0 < al) (hbe : 0 < be) (hn : 0 < n)
    (hne : m ^ 2 * (4 * m ^ 2 - 1) ≠ 0) (hne1 : 4 * m ^ 2 * (4 * m ^ 2 - 1) ≠ 0)
    (es : s = al + be) (em : m = n + s / 2)
    (eBsq : Bsq = n * (n + al) * (n + be) * (n + s) / (m ^ 2 * (4 * m ^ 2 - 1)))
    (eCc : Cc = 1 - 2 * al ^ 2 - 2 * be ^ 2) (eDd : Dd = be ^ 2 - al ^ 2) :
    4 * Bsq = 1 + (4 * Cc * m ^ 2 + Dd ^ 2) / (4 * m ^ 2 * (4 * m ^ 2 - 1)) := by
  subst eDd eCc eBsq em es
  grind

/-- With two square-root edges, α = β = 1/2, the Jacobi formula gives Bₙ² = 1/4 for every n > 0. -/
theorem constant_hopping_for_square_root_edges (n : ℝ) (hn : 0 < n)
    (hne : (n + (1 / 2 + 1 / 2) / 2) ^ 2 * (4 * (n + (1 / 2 + 1 / 2) / 2) ^ 2 - 1) ≠ 0) :
    n * (n + 1 / 2) * (n + 1 / 2) * (n + (1 / 2 + 1 / 2)) / ((n + (1 / 2 + 1 / 2) / 2) ^ 2 * (4 * (n + (1 / 2 + 1 / 2) / 2) ^ 2 - 1)) = 1 / 4 := by
  grind

/-- With two inverse-square-root edges, α = β = −1/2, the Jacobi formula gives Bₙ² = 1/4 for every n > 0 at which its denominator is nonzero. Among the integer levels, these are n ≥ 2. -/
theorem constant_hopping_for_inverse_square_root_edges (n : ℝ) (hn : 0 < n)
    (hne : (n + ((-1) / 2 + (-1) / 2) / 2) ^ 2 * (4 * (n + ((-1) / 2 + (-1) / 2) / 2) ^ 2 - 1) ≠ 0) :
    n * (n + (-1) / 2) * (n + (-1) / 2) * (n + ((-1) / 2 + (-1) / 2)) / ((n + ((-1) / 2 + (-1) / 2) / 2) ^ 2 * (4 * (n + ((-1) / 2 + (-1) / 2) / 2) ^ 2 - 1)) = 1 / 4 := by
  grind

/-- With a square-root upper edge and an inverse-square-root lower edge, α = 1/2 and β = −1/2, the Jacobi formula gives Bₙ² = 1/4 for every n > 0 at which its denominator is nonzero. This includes all integer levels n ≥ 1. -/
theorem constant_hopping_for_mixed_edges (n : ℝ) (hn : 0 < n)
    (hne : (n + (1 / 2 + (-1) / 2) / 2) ^ 2 * (4 * (n + (1 / 2 + (-1) / 2) / 2) ^ 2 - 1) ≠ 0) :
    n * (n + 1 / 2) * (n + (-1) / 2) * (n + (1 / 2 + (-1) / 2)) / ((n + (1 / 2 + (-1) / 2) / 2) ^ 2 * (4 * (n + (1 / 2 + (-1) / 2) / 2) ^ 2 - 1)) = 1 / 4 := by
  grind

/-- For a symmetric band with α > 0 and for n > 0, the reduced hopping satisfies 4Bₙ² = 1 + (1/4−α²)/((n+α)²−1/4). -/
theorem symmetric_band_hopping_squared (al n Bs : ℝ) (hal : 0 < al) (hn : 0 < n)
    (hne : (n + (al + al) / 2) ^ 2 * (4 * (n + (al + al) / 2) ^ 2 - 1) ≠ 0)
    (hne1 : (n + al) ^ 2 - 1 / 4 ≠ 0)
    (eBs : Bs = n * (n + al) * (n + al) * (n + (al + al)) / ((n + (al + al) / 2) ^ 2 * (4 * (n + (al + al) / 2) ^ 2 - 1))) :
    4 * Bs = 1 + (1 / 4 - al ^ 2) / ((n + al) ^ 2 - 1 / 4) := by
  subst eBs
  grind

/-- For a symmetric band with α > 0, the first reduced hopping satisfies B₁² = 1/(2α+3). -/
theorem symmetric_band_first_hopping_squared (al : ℝ) (hal : 0 < al)
    (hne : (1 + (al + al) / 2) ^ 2 * (4 * (1 + (al + al) / 2) ^ 2 - 1) ≠ 0) :
    1 * (1 + al) * (1 + al) * (1 + (al + al)) / ((1 + (al + al) / 2) ^ 2 * (4 * (1 + (al + al) / 2) ^ 2 - 1)) = 1 / (2 * al + 3) := by
  grind

/-- For positive α and β, the combination C + 2D of the coefficients in the inverse-square tails of the hoppings and site energies equals 1 − 4α², which does not contain the lower-edge exponent. -/
theorem tail_combination_independent_of_lower_edge (al be Cc Dd : ℝ) (hal : 0 < al) (hbe : 0 < be) (eCc : Cc = 1 - 2 * al ^ 2 - 2 * be ^ 2)
    (eDd : Dd = be ^ 2 - al ^ 2) :
    Cc + 2 * Dd = 1 - 4 * al ^ 2 := by
  subst eDd eCc
  ring

/-- For a rectangular band, α = β = 0, the Jacobi formula reduces to Bₙ² = n²/(4n²−1) for n > 0 with 4n² ≠ 1. -/
theorem rectangular_band_hopping_squared (n : ℝ) (hn : 0 < n) (hne : (n + (0 + 0) / 2) ^ 2 * (4 * (n + (0 + 0) / 2) ^ 2 - 1) ≠ 0)
    (hne1 : 4 * n ^ 2 - 1 ≠ 0) :
    n * (n + 0) * (n + 0) * (n + (0 + 0)) / ((n + (0 + 0) / 2) ^ 2 * (4 * (n + (0 + 0) / 2) ^ 2 - 1)) = n ^ 2 / (4 * n ^ 2 - 1) := by
  grind

/-- For n > 0, the ratio of 3/(128n⁴) to 1/(8n²), the second and first correction terms in the expansion of the rectangular band's 4bₙ/W, is 3/(16n²). -/
theorem rectangular_band_correction_term_ratio (n : ℝ) (hn : 0 < n) :
    3 / (128 * n ^ 4) / (1 / (8 * n ^ 2)) = 3 / (16 * n ^ 2) := by
  field_simp
  ring

end RecursionCoefficientsOfABandWith
